import Mathlib

/-!
# Transmission of a reversibly bleachable contrast-enhancement layer

Light of incident intensity I₀ crosses a dye film of thickness d with absorption coefficient pM+q (p and q are Dill's A and B). The absorbing fraction M, initially 1, is bleached at rate CIM by the local intensity I and recovers with time constant τ. With Iₛ = 1/(Cτ), x = I₀/Iₛ, y is the steady transmitted intensity divided by Iₛ, and a = pd is the dye's unbleached optical depth.

In the theorems containing p and q, u = I/Iₛ, whose steady profile in depth z obeys du/dz = −u(p/(1+u)+q). Elsewhere q = 0. In the first theorem, u is the film's optical depth D, which evolves by τ·dD/dt = a−D−x(1−exp(−D)). The steady state obeys ln(y/x)+y−x = −a, giving the contrast gain γ = d(ln y)/d(ln x) = (1+x)/(1+y). Finally, s = CI₀t is C times the incident dose at time t.
-/

open Real

namespace TransmissionOfAReversiblyBleachableContrast

/-- The right side a − u − x(1 − exp(−u)) of the rate equation for the optical depth u has derivative −1 − x·exp(−u) with respect to u. -/
theorem deriv_optical_depth_rate (x a u : ℝ) (hx : 0 < x) (ha : 0 < a) (hu : 0 < u) :
    deriv (fun u ↦ a - u - x * (1 - exp (-u))) u = (-1) - x * exp (-u) := by
  have hder : HasDerivAt (fun u ↦ a - u - x * (1 - exp (-u))) _ u :=
    ((hasDerivAt_id' _).const_sub a).fun_sub (((hasDerivAt_id' _).fun_neg.exp.const_sub 1).const_mul x)
  rw [hder.deriv]
  ring

/-- With background absorption q > 0, the integrand (1 + u)/(u(p + q + qu)) of the separated steady-state equation for the reduced intensity u splits into the partial fractions (1/u + p/(p + q + qu))/(p + q). -/
theorem partial_fractions_with_background_absorption (u p q : ℝ) (hu : 0 < u) (hp : 0 < p) (hq : 0 < q) :
    (1 + u) / (u * (p + q + q * u)) = (1 / u + p / (p + q + q * u)) / (p + q) := by
  field_simp
  ring

/-- With background absorption q > 0, the derivative of ln(u/x) + (p/q)·ln((p + q + qu)/(p + q + qx)) with respect to the reduced intensity u is p + q divided by u(p/(1 + u) + q), the steady loss of reduced intensity per unit depth. -/
theorem antiderivative_with_background_absorption (x u p q : ℝ) (hx : 0 < x) (hu : 0 < u) (hp : 0 < p) (hq : 0 < q) :
    deriv (fun u ↦ log (u / x) + p / q * log ((p + q + q * u) / (p + q + q * x))) u = (p + q) / (u * (p / (1 + u) + q)) := by
  have hder : HasDerivAt (fun u ↦ log (u / x) + p / q * log ((p + q + q * u) / (p + q + q * x))) _ u :=
    (((hasDerivAt_id' _).div_const x).log (by positivity)).fun_add ((((((hasDerivAt_id' _).const_mul q).const_add (p + q)).div_const (p + q + q * x)).log (by positivity)).const_mul (p / q))
  rw [hder.deriv]
  field_simp
  ring

/-- For ln γ = ln((1 + x)/(1 + y)), x times the partial derivative in x plus y(1 + x)/(1 + y) times the partial derivative in y equals (x − y)(1 − xy)/((1 + x)(1 + y)²). This combination is d(ln γ)/d(ln x) when y follows the steady state, where dy/d(ln x) = yγ. -/
theorem logarithmic_slope_of_contrast_gain (x y : ℝ) (hx : 0 < x) (hy : 0 < y) :
    x * deriv (fun x ↦ log ((1 + x) / (1 + y))) x + y * (1 + x) / (1 + y) * deriv (fun y ↦ log ((1 + x) / (1 + y))) y = (x - y) * (1 - x * y) / ((1 + x) * (1 + y) ^ 2) := by
  have hder1 : HasDerivAt (fun x ↦ log ((1 + x) / (1 + y))) _ x :=
    (((hasDerivAt_id' _).const_add 1).div_const (1 + y)).log (by positivity)
  have hder2 : HasDerivAt (fun y ↦ log ((1 + x) / (1 + y))) _ y :=
    ((hasDerivAt_const _ (1 + x)).fun_div ((hasDerivAt_id' _).const_add 1) (by positivity)).log (by positivity)
  rw [hder1.deriv, hder2.deriv]
  field_simp
  ring

/-- As a function of the scaled dose s, the optical depth D = ln(1 + (exp(a) − 1)·exp(−s)) satisfies the bleaching equation without recovery, dD/ds = −(1 − exp(−D)). The transmission exp(−D) is written out as 1/(1 + (exp(a) − 1)·exp(−s)). -/
theorem irreversible_optical_depth_solves_bleaching_equation (a s : ℝ) (ha : 0 < a) (hs : 0 < s) (hne : 1 + (exp a - 1) * exp (-s) ≠ 0) :
    deriv (fun s ↦ log (1 + (exp a - 1) * exp (-s))) s = -(1 - 1 / (1 + (exp a - 1) * exp (-s))) := by
  have hder : HasDerivAt (fun s ↦ log (1 + (exp a - 1) * exp (-s))) _ s :=
    (((hasDerivAt_id' _).fun_neg.exp.const_mul (exp a - 1)).const_add 1).log hne
  rw [hder.deriv]
  field_simp
  ring

end TransmissionOfAReversiblyBleachableContrast
